import Mathlib

/-!
# Friedel differences: two atomic species and inversion twinning

Consider kinematic scattering in space group P1, with atoms placed independently and uniformly and scattering factors a = f + ig. The Friedel difference D = |F(h)|² − |F(−h)|², with F the structure factor, has relative mean square R² = ⟨D²⟩/S² = 8[Σf² Σg² − (Σfg)²]/S², where S = Σ|a|²; this formula is taken as given.

For two species with N₁ and N₂ atoms, t = N₂|a₂|²/(N₁|a₁|²), and dl is the phase difference between a₂ and a₁. Choosing a₁ real and N₁|a₁|² = 1 gives Σf² = 1 + t cos²(dl), Σg² = t sin²(dl), Σfg = t sin(dl) cos(dl) and S = 1 + t.

In an inversion twin, x is the inverted volume fraction and the domains add in intensity; o1 = |F(h)|² and o2 = |F(−h)|² are the untwinned intensities of a Friedel pair.
-/

open Real

namespace FriedelDifferencesTwoAtomicSpeciesAnd

/-- For two species with positive t and dl, the expression 8[Σf² Σg² − (Σfg)²]/S² for R² equals 8 sin²(dl) · t/(1 + t)². -/
theorem two_species_relative_mean_square_friedel_difference (t dl : ℝ) (ht : 0 < t) (hdl : 0 < dl) :
    8 * ((1 + t * (cos dl) ^ 2) * t * (sin dl) ^ 2 - (t * sin dl * cos dl) ^ 2) / (1 + t) ^ 2 = 8 * (sin dl) ^ 2 * t / (1 + t) ^ 2 := by
  ring

/-- For positive untwinned intensities o1 and o2, the twinned intensities (1 − x)·o1 + x·o2 and (1 − x)·o2 + x·o1 differ by (1 − 2x) times the untwinned Friedel difference o1 − o2. -/
theorem inversion_twinning_scales_friedel_difference (x o1 o2 : ℝ) (ho1 : 0 < o1) (ho2 : 0 < o2) :
    (1 - x) * o1 + x * o2 - ((1 - x) * o2 + x * o1) = (1 - 2 * x) * (o1 - o2) := by
  ring

end FriedelDifferencesTwoAtomicSpeciesAnd
